import Mathlib

/-!
# Lorentzian notch of a side-coupled cavity and its slope at the bias point

A single linear cavity mode is coupled equally to both directions of a lossless waveguide. Its amplitude decays at the rate gt = gi + gx, where gi is internal loss and gx is leakage into the waveguide. The detuning dl is the resonance angular frequency minus that of the laser, taken positive. The steady-state power transmission from coupled-mode theory, Tm = (gi² + dl²)/(gt² + dl²), is a premise.

The normalized detuning is x = dl/gt, and a stands for the notch depth 1 − (gi/gt)², so the notch is T(x) = 1 − a/(1 + x²). To first order x = 2δ/W, with δ the laser wavelength minus the resonance wavelength and W the full width at half depth. Thus 2·dT/dx is the slope with respect to δ/W. The modulator is biased at x = 1/√3.
-/

open Real

namespace LorentzianNotchOfASideCoupled

/-- The transmission (gi² + dl²)/(gt² + dl²) equals a Lorentzian notch of depth 1 − (gi/gt)² in the normalized detuning dl/gt. -/
theorem transmission_is_lorentzian_notch (gi gx dl gt Tm : ℝ) (hgi : 0 < gi) (hgx : 0 < gx) (hdl : 0 < dl) (egt : gt = gi + gx)
    (eTm : Tm = (gi ^ 2 + dl ^ 2) / (gt ^ 2 + dl ^ 2)) :
    Tm = 1 - (1 - (gi / gt) ^ 2) / (1 + (dl / gt) ^ 2) := by
  subst eTm egt
  field_simp
  ring

/-- At positive normalized detuning x, the derivative of the transmission 1 − a/(1 + x²) with respect to x is 2ax/(1 + x²)². -/
theorem notch_slope_in_normalized_detuning (x a : ℝ) (hx : 0 < x) (ha : 0 < a) :
    deriv (fun x ↦ 1 - a / (1 + x ^ 2)) x = 2 * a * x / (1 + x ^ 2) ^ 2 := by
  have hder : HasDerivAt (fun x ↦ 1 - a / (1 + x ^ 2)) _ x :=
    ((hasDerivAt_const _ a).fun_div (((hasDerivAt_id' _).fun_pow 2).const_add 1) (by positivity)).const_sub 1
  rw [hder.deriv]
  ring

/-- At x = 1/√3, twice the derivative of the transmission with respect to x equals 3√3/4 times the notch depth a. -/
theorem twice_notch_slope_at_bias_point (a : ℝ) (ha : 0 < a) :
    2 * deriv (fun x ↦ 1 - a / (1 + x ^ 2)) (1 / √3) = 3 * √3 * a / 4 := by
  have hder : HasDerivAt (fun x ↦ 1 - a / (1 + x ^ 2)) _ (1 / √3) :=
    ((hasDerivAt_const _ a).fun_div (((hasDerivAt_id' _).fun_pow 2).const_add 1) (by positivity)).const_sub 1
  rw [hder.deriv]
  grind

/-- At x = 1/√3, the transmission of a notch of depth a is 1 − 3a/4. -/
theorem transmission_at_bias_point (a : ℝ) (ha : 0 < a) :
    1 - a / (1 + (1 / √3) ^ 2) = 1 - 3 * a / 4 := by
  simp
  ring

end LorentzianNotchOfASideCoupled
